import Mathlib

/-!
# The average permutation sign of free fermions and its variance

A grand-canonical path-integral simulation of non-interacting electrons samples particle numbers and permutations with bosonic weights and records the permutation sign, ±1. For one spin species, the average sign is the fixed-number sign S_N = Z_F(N)/Z_B(N), the ratio of fermionic to bosonic partition functions, averaged over the bosonic number distribution.

Take two levels with energies e₁ and e₂ above the chemical potential μ, and let β = 1/(k_B T). Then p = exp(−β(e₁ − μ)) and q = exp(−β(e₂ − μ)). The bosonic probabilities of N = 0, 1, 2 are (1 − p)(1 − q) times 1, p + q and p² + pq + q². The signs are S₀ = S₁ = 1, S₂ = pq/(p² + pq + q²), and zero for larger N.

The symbol s denotes the average sign, so a sample gives ±1 with probability (1 ± s)/2.
-/

open Real

namespace TheAveragePermutationSignOfFree

/-- For one spin species in two levels, the fixed-number signs for N = 0, 1, 2, weighted with their bosonic probabilities, sum to (1 − p²)(1 − q²). -/
theorem two_level_average_sign_factorizes (p q : ℝ) (hp : 0 < p) (hq : 0 < q) :
    (1 - p) * (1 - q) * (1 + (p + q) + (p ^ 2 + p * q + q ^ 2) * (p * q / (p ^ 2 + p * q + q ^ 2))) = (1 - p ^ 2) * (1 - q ^ 2) := by
  field_simp
  ring

/-- A sign with positive mean s, equal to +1 with probability (1 + s)/2 and to −1 with probability (1 − s)/2, has variance 1 − s². -/
theorem sign_variance_eq_one_sub_mean_sq (s : ℝ) (hs : 0 < s) :
    (1 + s) / 2 * (1 - s) ^ 2 + (1 - s) / 2 * ((-1) - s) ^ 2 = 1 - s ^ 2 := by
  ring

end TheAveragePermutationSignOfFree
